import Mathlib

/-!
# Steady-state occupancy of a trap under illumination

A semiconductor trap holds zero or one electron, with degeneracy factor 1, and exchanges carriers with both bands in steady state. Free carriers obey Boltzmann statistics, and their densities are prescribed: ns for electrons, ps for holes. The capture coefficients are cns for electrons and cps for holes, and nis is the intrinsic carrier density. By detailed balance, the trap emits electrons at rate cns·n1s when filled and holes at rate cps·p1s when empty, where n1s and p1s are the free electron and hole densities with the Fermi level at the trap energy, so p1s = nis²/n1s. The electron occupancy is fs, dens is the sum of the two capture and two emission rates, and Ss = cns·ns + cps·ps. In dimensionless form, r = cps·ps/(cns·ns), x = cns·n1s/Ss and y = cps·p1s/Ss; s is a common factor multiplying x and y.
-/

open Real

namespace SteadyStateOccupancyOfATrap

/-- With the occupancy fs = (cns·ns + cps·p1s)/dens, the net electron capture rate of a trap equals its net hole capture rate. -/
theorem occupancy_balances_net_electron_and_hole_capture (cns cps ns ps n1s nis p1s dens fs : ℝ) (hcns : 0 < cns) (hcps : 0 < cps) (hns : 0 < ns)
    (hps : 0 < ps) (hn1s : 0 < n1s) (hnis : 0 < nis) (ep1s : p1s = nis ^ 2 / n1s)
    (edens : dens = cns * (ns + n1s) + cps * (ps + p1s))
    (efs : fs = (cns * ns + cps * p1s) / dens) :
    cns * ns * (1 - fs) - cns * n1s * fs = cps * ps * fs - cps * p1s * (1 - fs) := by
  subst efs edens ep1s
  field_simp
  ring

/-- At the occupancy fs, the net electron capture rate per trap is cns·cps·(ns·ps − nis²)/dens. -/
theorem net_electron_capture_rate_per_trap (cns cps ns ps n1s nis p1s dens fs : ℝ) (hcns : 0 < cns) (hcps : 0 < cps) (hns : 0 < ns)
    (hps : 0 < ps) (hn1s : 0 < n1s) (hnis : 0 < nis) (ep1s : p1s = nis ^ 2 / n1s)
    (edens : dens = cns * (ns + n1s) + cps * (ps + p1s))
    (efs : fs = (cns * ns + cps * p1s) / dens) :
    cns * ns * (1 - fs) - cns * n1s * fs = cns * cps * (ns * ps - nis ^ 2) / dens := by
  subst efs edens ep1s
  field_simp
  ring

/-- The occupancy can be written using only the electron capture rate and the two emission rates, each divided by the total capture rate Ss. -/
theorem occupancy_in_terms_of_rate_ratios (cns cps ns ps n1s nis Ss p1s dens fs : ℝ) (hcns : 0 < cns) (hcps : 0 < cps)
    (hns : 0 < ns) (hps : 0 < ps) (hn1s : 0 < n1s) (hnis : 0 < nis)
    (eSs : Ss = cns * ns + cps * ps) (ep1s : p1s = nis ^ 2 / n1s)
    (edens : dens = cns * (ns + n1s) + cps * (ps + p1s))
    (efs : fs = (cns * ns + cps * p1s) / dens) :
    fs = (cns * ns / Ss + cps * p1s / Ss) / (1 + cns * n1s / Ss + cps * p1s / Ss) := by
  subst efs edens ep1s eSs
  field_simp
  ring

/-- When the hole density is nis²/ns, the occupancy reduces to the equilibrium form 1/(1 + n1s/ns). -/
theorem occupancy_at_equilibrium_hole_density (cns cps ns n1s nis : ℝ) (hcns : 0 < cns) (hcps : 0 < cps) (hns : 0 < ns)
    (hn1s : 0 < n1s) (hnis : 0 < nis) :
    (cns * ns + cps * (nis ^ 2 / n1s)) / (cns * (ns + n1s) + cps * (nis ^ 2 / ns + nis ^ 2 / n1s)) = 1 / (1 + n1s / ns) := by
  field_simp
  ring

/-- When both emission ratios x and y are scaled by s, the derivative of the occupancy with respect to s at s = 0 is (r·y − x)/(1 + r). -/
theorem plateau_occupancy_first_order_coefficient (r x y : ℝ) (hr : 0 < r) (hx : 0 < x) (hy : 0 < y) (hne : 1 + 0 * x + 0 * y ≠ 0) :
    deriv (fun s ↦ (1 / (1 + r) + s * y) / (1 + s * x + s * y)) 0 = (r * y - x) / (1 + r) := by
  have hder : HasDerivAt (fun s ↦ (1 / (1 + r) + s * y) / (1 + s * x + s * y)) _ 0 :=
    (((hasDerivAt_id' _).mul_const y).const_add (1 / (1 + r))).fun_div ((((hasDerivAt_id' _).mul_const x).const_add 1).fun_add ((hasDerivAt_id' _).mul_const y)) (by positivity)
  rw [hder.deriv]
  field_simp
  ring

end SteadyStateOccupancyOfATrap
